import Mathlib

/-!
# Absorptance and bandwidth of a mirror-backed resistive sheet

A plane wave of vacuum wavelength λ arrives at normal incidence from a medium of refractive index n1 onto a nanowire film, modelled as a uniform sheet of zero thickness and real sheet resistance Rs. Behind it lie a transparent spacer of index n and thickness d, and a perfect mirror. Both indices are real, positive and independent of frequency. y = Z₀/Rs is the normalized sheet admittance (Z₀ is the vacuum impedance), and p = 2π·n·d/λ is the spacer's phase thickness.

Field matching gives the absorptance expressions, taken here as given. Aform is the absorptance 4·n1·y/((n1 + y)² + n²·cot²p), which peaks at cot p = 0. Without the mirror, the spacer medium fills the half-space behind the sheet. uu is half the fractional frequency bandwidth: the band edges lie at ν₀(1 ± uu), around the design frequency ν₀ = c/λ₀.
-/

open Real

namespace AbsorptanceAndBandwidthOfAMirror

/-- For sin p ≠ 0, the absorptance 4·n1·y·sin²p/((n1 + y)²·sin²p + n²·cos²p) of the mirror-backed sheet equals Aform = 4·n1·y/((n1 + y)² + n²·cot²p). -/
theorem absorptance_eq_cotangent_form (n1 n y p Aform : ℝ) (hn1 : 0 < n1) (hn : 0 < n) (hy : 0 < y) (hp : 0 < p)
    (hne : (n1 + y) ^ 2 + n ^ 2 * (cos p / sin p) ^ 2 ≠ 0) (hne1 : sin p ≠ 0)
    (hne2 : (n1 + y) ^ 2 * (sin p) ^ 2 + n ^ 2 * (cos p) ^ 2 ≠ 0)
    (eAform : Aform = 4 * n1 * y / ((n1 + y) ^ 2 + n ^ 2 * (cos p / sin p) ^ 2)) :
    4 * n1 * y * (sin p) ^ 2 / ((n1 + y) ^ 2 * (sin p) ^ 2 + n ^ 2 * (cos p) ^ 2) = Aform := by
  subst eAform
  field_simp

/-- The derivative of the peak absorptance 4·n1·y/(n1 + y)² with respect to the sheet admittance y is 4·n1·(n1 − y)/(n1 + y)³. -/
theorem deriv_peak_absorptance_wrt_admittance (n1 y : ℝ) (hn1 : 0 < n1) (hy : 0 < y) :
    deriv (fun y ↦ 4 * n1 * y / (n1 + y) ^ 2) y = 4 * n1 * (n1 - y) / (n1 + y) ^ 3 := by
  have hder : HasDerivAt (fun y ↦ 4 * n1 * y / (n1 + y) ^ 2) _ y :=
    ((hasDerivAt_id' _).const_mul (4 * n1)).fun_div (((hasDerivAt_id' _).const_add n1).fun_pow 2) (by positivity)
  rw [hder.deriv]
  field_simp
  ring

/-- The derivative of the absorptance without the mirror, 4·n1·y/(n1 + n + y)², with respect to the sheet admittance y is 4·n1·(n1 + n − y)/(n1 + n + y)³. -/
theorem deriv_no_mirror_absorptance_wrt_admittance (n1 n y : ℝ) (hn1 : 0 < n1) (hn : 0 < n) (hy : 0 < y) :
    deriv (fun y ↦ 4 * n1 * y / (n1 + n + y) ^ 2) y = 4 * n1 * (n1 + n - y) / (n1 + n + y) ^ 3 := by
  have hder : HasDerivAt (fun y ↦ 4 * n1 * y / (n1 + n + y) ^ 2) _ y :=
    ((hasDerivAt_id' _).const_mul (4 * n1)).fun_div (((hasDerivAt_id' _).const_add (n1 + n)).fun_pow 2) (by positivity)
  rw [hder.deriv]
  field_simp
  ring

/-- At the sheet admittance y = n1 + n, the absorptance without the mirror equals n1/(n1 + n). -/
theorem no_mirror_absorptance_at_admittance_eq_index_sum (n1 n : ℝ) (hn1 : 0 < n1) (hn : 0 < n) :
    4 * n1 * (n1 + n) / (n1 + n + (n1 + n)) ^ 2 = n1 / (n1 + n) := by
  field_simp
  ring

/-- In units of the design wavelength λ₀, the band-edge wavelengths 1/(1 − uu) and 1/(1 + uu) differ by 2·uu/(1 − uu²). -/
theorem band_edge_wavelength_separation (uu : ℝ) (huu : 0 < uu) (hne : 1 - uu ≠ 0) (hne1 : 1 - uu ^ 2 ≠ 0) :
    1 / (1 - uu) - 1 / (1 + uu) = 2 * uu / (1 - uu ^ 2) := by
  field_simp
  ring

end AbsorptanceAndBandwidthOfAMirror
